import Mathlib

/-!
# Electrode fields in a coaxial three-layer gate stack

A long cylindrical cell has, from the inside out, a channel, a tunnel oxide (layer 1), a trap layer (layer 2), a blocking layer (layer 3) and a gate. The layers are linear, isotropic dielectrics without charge inside or at their mutual boundaries; the channel surface and the gate face are equipotentials.

U is the potential of the gate face minus that of the channel surface. e1, e2, e3 are the absolute permittivities of the layers and d1, d2, d3 their thicknesses. b0 is the radius of the channel surface; q1, q2, q3 are the outer radii of layers 1, 2, 3, so the gate face is at q3.

St = ln(q1/b0)/e1 + ln(q2/q1)/e2 + ln(q3/q2)/e3. The inward field component is U/(e1·b0·St) at the channel surface and U/(e3·q3·St) at the gate face.
-/

open Real

namespace ElectrodeFieldsInACoaxialThree

/-- The derivative of the logarithm of the field at the gate face with respect to the logarithm of the tunnel oxide's permittivity equals the share of the potential drop that falls across the tunnel oxide. The potential drop, the radii and the other permittivities are held fixed. -/
theorem gate_field_log_log_slope_in_tunnel_permittivity_eq_tunnel_drop_share (U e1 e2 e3 b0 d1 d2 d3 q1 q2 q3 St : ℝ) (hU : 0 < U) (he1 : 0 < e1) (he2 : 0 < e2)
    (he3 : 0 < e3) (hb0 : 0 < b0) (hd1 : 0 < d1) (hd2 : 0 < d2) (hd3 : 0 < d3)
    (hne : e3 * (b0 + d1 + d2 + d3) * (log ((b0 + d1) / b0) / e1 + log ((b0 + d1 + d2) / (b0 + d1)) / e2 + log ((b0 + d1 + d2 + d3) / (b0 + d1 + d2)) / e3) ≠ 0)
    (hne1 : e1 * St ≠ 0) (eq1 : q1 = b0 + d1) (eq2 : q2 = b0 + d1 + d2)
    (eq3 : q3 = b0 + d1 + d2 + d3)
    (eSt : St = log (q1 / b0) / e1 + log (q2 / q1) / e2 + log (q3 / q2) / e3) :
    e1 * deriv (fun e1 ↦ log (U / (e3 * (b0 + d1 + d2 + d3) * (log ((b0 + d1) / b0) / e1 + log ((b0 + d1 + d2) / (b0 + d1)) / e2 + log ((b0 + d1 + d2 + d3) / (b0 + d1 + d2)) / e3)))) e1 = log (q1 / b0) / (e1 * St) := by
  subst eSt eq3 eq2 eq1
  have hder : HasDerivAt (fun e1 ↦ log (U / (e3 * (b0 + d1 + d2 + d3) * (log ((b0 + d1) / b0) / e1 + log ((b0 + d1 + d2) / (b0 + d1)) / e2 + log ((b0 + d1 + d2 + d3) / (b0 + d1 + d2)) / e3)))) _ e1 :=
    ((hasDerivAt_const _ U).fun_div (((((hasDerivAt_const _ (log ((b0 + d1) / b0))).fun_div (hasDerivAt_id' _) (by positivity)).add_const (log ((b0 + d1 + d2) / (b0 + d1)) / e2)).add_const (log ((b0 + d1 + d2 + d3) / (b0 + d1 + d2)) / e3)).const_mul (e3 * (b0 + d1 + d2 + d3))) hne).log (by positivity)
  rw [hder.deriv]
  field_simp
  ring

/-- The derivative of the logarithm of the field at the channel surface with respect to the thickness of the blocking layer equals minus the field at the gate face divided by the potential drop U. The potential drop, the channel radius, the other thicknesses and the permittivities are held fixed. -/
theorem channel_field_log_slope_in_blocking_thickness (U e1 e2 e3 b0 d1 d2 d3 q1 q2 q3 St : ℝ) (hU : 0 < U) (he1 : 0 < e1) (he2 : 0 < e2)
    (he3 : 0 < e3) (hb0 : 0 < b0) (hd1 : 0 < d1) (hd2 : 0 < d2) (hd3 : 0 < d3)
    (hne : e1 * b0 * (log ((b0 + d1) / b0) / e1 + log ((b0 + d1 + d2) / (b0 + d1)) / e2 + log ((b0 + d1 + d2 + d3) / (b0 + d1 + d2)) / e3) ≠ 0)
    (hne1 : e3 * q3 * St ≠ 0) (eq1 : q1 = b0 + d1) (eq2 : q2 = b0 + d1 + d2)
    (eq3 : q3 = b0 + d1 + d2 + d3)
    (eSt : St = log (q1 / b0) / e1 + log (q2 / q1) / e2 + log (q3 / q2) / e3) :
    deriv (fun d3 ↦ log (U / (e1 * b0 * (log ((b0 + d1) / b0) / e1 + log ((b0 + d1 + d2) / (b0 + d1)) / e2 + log ((b0 + d1 + d2 + d3) / (b0 + d1 + d2)) / e3)))) d3 = (-1) / (e3 * q3 * St) := by
  subst eSt eq3 eq2 eq1
  have hder : HasDerivAt (fun d3 ↦ log (U / (e1 * b0 * (log ((b0 + d1) / b0) / e1 + log ((b0 + d1 + d2) / (b0 + d1)) / e2 + log ((b0 + d1 + d2 + d3) / (b0 + d1 + d2)) / e3)))) _ d3 :=
    ((hasDerivAt_const _ U).fun_div (((((((hasDerivAt_id' _).const_add (b0 + d1 + d2)).div_const (b0 + d1 + d2)).log (by positivity)).div_const e3).const_add (log ((b0 + d1) / b0) / e1 + log ((b0 + d1 + d2) / (b0 + d1)) / e2)).const_mul (e1 * b0)) hne).log (by positivity)
  rw [hder.deriv]
  field_simp
  ring

/-- The derivative of the sum St with respect to the thickness of the trap layer is (1 − e2·d3/(e3·q3))/(e2·q2). The channel radius, the other two thicknesses and the permittivities are held fixed, so the blocking layer moves outward as the trap layer thickens. -/
theorem deriv_series_log_sum_in_trap_thickness (e1 e2 e3 b0 d1 d2 d3 q2 q3 : ℝ) (he1 : 0 < e1) (he2 : 0 < e2) (he3 : 0 < e3)
    (hb0 : 0 < b0) (hd1 : 0 < d1) (hd2 : 0 < d2) (hd3 : 0 < d3) (eq2 : q2 = b0 + d1 + d2)
    (eq3 : q3 = b0 + d1 + d2 + d3) :
    deriv (fun d2 ↦ log ((b0 + d1) / b0) / e1 + log ((b0 + d1 + d2) / (b0 + d1)) / e2 + log ((b0 + d1 + d2 + d3) / (b0 + d1 + d2)) / e3) d2 = (1 - e2 * d3 / (e3 * q3)) / (e2 * q2) := by
  subst eq3 eq2
  have hder : HasDerivAt (fun d2 ↦ log ((b0 + d1) / b0) / e1 + log ((b0 + d1 + d2) / (b0 + d1)) / e2 + log ((b0 + d1 + d2 + d3) / (b0 + d1 + d2)) / e3) _ d2 :=
    ((((((hasDerivAt_id' _).const_add (b0 + d1)).div_const (b0 + d1)).log (by positivity)).div_const e2).const_add (log ((b0 + d1) / b0) / e1)).fun_add ((((((hasDerivAt_id' _).const_add (b0 + d1)).add_const d3).fun_div ((hasDerivAt_id' _).const_add (b0 + d1)) (by positivity)).log (by positivity)).div_const e3)
  rw [hder.deriv]
  field_simp
  ring

end ElectrodeFieldsInACoaxialThree
